import Mathlib

/-!
# Thermal jitter of a voltage-tuned cavity beyond the harmonic approximation

A mirror on a spring of stiffness ks forms a parallel-plate capacitor (area A, rest gap g₀, constant voltage V) whose gap is an optical cavity. Its stable equilibrium displacement is xs, and us is a further displacement. In the first two theorems gs = g₀ − xs is the equilibrium gap; in the last, gs is the rest gap g₀. Force balance gives ε₀AV²/2 = ks·xs·gs². Pull-in occurs where ds = g₀ − 3·xs vanishes.

The motion is classical and Boltzmann-distributed within a well whose barrier far exceeds ts = k_BT. The harmonic variance is σ² = ts·gs/(ks·ds). With s = us/σ, the Boltzmann weight is exp(−s²/2 + αs³ + βs⁴ + …), where α = xs·σ/(gs·ds) and β = xs·σ²/(gs²·ds). The first-order relative correction to the rms wavelength jitter, δ = 6β + 18α², is taken as given. All variables in the theorems are positive.
-/

open Real

namespace ThermalJitterOfAVoltageTuned

/-- With the voltage eliminated by force balance, the spring plus electrostatic potential at displacement xs + us exceeds its equilibrium value by ks·us²/2 − ks·xs·us²/(gs − us), for us ≠ gs. -/
theorem potential_energy_relative_to_equilibrium (xs ks gs us : ℝ) (hxs : 0 < xs) (hks : 0 < ks) (hgs : 0 < gs) (hus : 0 < us)
    (hne : gs - us ≠ 0) :
    ks * (xs + us) ^ 2 / 2 - ks * xs * gs ^ 2 / (gs - us) - (ks * xs ^ 2 / 2 - ks * xs * gs) = ks * us ^ 2 / 2 - ks * xs * us ^ 2 / (gs - us) := by
  field_simp
  ring

/-- With the harmonic variance σ² inserted, the jitter correction 6β + 18α² equals 6·xs·(ds + 3·xs)·ts/(ks·gs·ds³), where ds + 3·xs is the rest gap. -/
theorem first_order_jitter_correction_closed_form (xs ks gs ds ts : ℝ) (hxs : 0 < xs) (hks : 0 < ks) (hgs : 0 < gs) (hds : 0 < ds)
    (hts : 0 < ts) :
    6 * xs * (ts * gs / (ks * ds)) / (gs ^ 2 * ds) + 18 * xs ^ 2 * (ts * gs / (ks * ds)) / (gs ^ 2 * ds ^ 2) = 6 * xs * (ds + 3 * xs) * ts / (ks * gs * ds ^ 3) := by
  field_simp
  ring

/-- For rest gap gs and the pull-in displacement gs/3, the displacement times the square of the remaining gap, the product that enters the force balance, equals 4·gs³/27. -/
theorem displacement_times_gap_squared_at_pull_in (gs : ℝ) (hgs : 0 < gs) :
    gs / 3 * (gs - gs / 3) ^ 2 = 4 * gs ^ 3 / 27 := by
  ring

end ThermalJitterOfAVoltageTuned
